import Mathlib

/-!
# Fröhlich coupling of a polar optical mode: matrix element and potential noise

An electron in an isotropic parabolic band couples to an undamped, dispersionless longitudinal optical mode of a polar crystal (SI units). The mode has angular frequency w and strength cc: it contributes −cc·w²/(w² − ω²) to the inverse dielectric function 1/ε(ω). The band mass is ma, hb is ħ, ee is the elementary charge and ep is the vacuum permittivity ε₀. All six are positive. The mode's wave number is kj = √(2·ma·w/hb), and its Fröhlich coupling is aj = ee²·cc·kj/(8π·ep·hb·w).

In a volume V, the squared Fröhlich matrix element for wave-vector transfer q is ee²·hb·w·cc/(2·ep·V·q²). The fluctuation–dissipation theorem gives the lattice potential the spectrum (2·hb/ep)·(N(ω) + 1)·Im(−1/ε)/q², where N is the Bose function and Im(−1/ε) has a delta peak of weight π·cc·w/2 at ω = w. These expressions are taken as given; the theorems rewrite their prefactors using aj.
-/

open Real

namespace FrHlichCouplingOfAPolar

/-- The coefficient of 1/(V·q²) in the squared Fröhlich matrix element, ee²·hb·w·cc/(2·ep), equals 4π·aj·(hb·w)²/kj. -/
theorem matrix_element_prefactor_in_terms_of_frohlich_coupling (w ma hb ee ep cc kj aj : ℝ) (hw : 0 < w) (hma : 0 < ma) (hhb : 0 < hb) (hee : 0 < ee)
    (hep : 0 < ep) (hcc : 0 < cc) (ekj : kj = √(2 * ma * w / hb))
    (eaj : aj = ee ^ 2 * cc * kj / (8 * π * ep * hb * w)) :
    ee ^ 2 * hb * w * cc / (2 * ep) = 4 * π * aj * (hb * w) ^ 2 / kj := by
  subst eaj ekj
  field_simp
  ring

/-- The mode's prefactor in the correlation of the electron's potential energy equals aj·(hb·w)²/kj. This prefactor is the product of ee², the fluctuation–dissipation factor 2·hb/ep, the peak weight π·cc·w/2, the 1/(2π) of the frequency integral and the 1/(4π) of the Fourier transform of 1/q². -/
theorem potential_correlation_prefactor_in_terms_of_frohlich_coupling (w ma hb ee ep cc kj aj : ℝ) (hw : 0 < w) (hma : 0 < ma) (hhb : 0 < hb) (hee : 0 < ee)
    (hep : 0 < ep) (hcc : 0 < cc) (ekj : kj = √(2 * ma * w / hb))
    (eaj : aj = ee ^ 2 * cc * kj / (8 * π * ep * hb * w)) :
    ee ^ 2 * (2 * hb / ep) * (π * cc * w / 2) / (2 * π) / (4 * π) = aj * (hb * w) ^ 2 / kj := by
  subst eaj ekj
  field_simp
  ring

end FrHlichCouplingOfAPolar
